import Mathlib

/-!
# Local pair correlation of the weakly repulsive one-dimensional Bose gas in its ground state

N identical spinless bosons of mass m on a ring of length LL, at density nn = N/LL, repel through the pair potential gg·δ(xᵢ − xⱼ), each pair counted once (Lieb–Liniger model). In units with ħ = m = 1, the dimensionless coupling is gam = gg/nn, and the ground-state energy in the thermodynamic limit is E = (LL·nn³/2)·e(gam).

Two premises are taken as given. First, for gam ≪ 1 the dimensionless energy is e(gam) ≈ gam − 4·(√gam)³/(3π). Second, by the Hellmann–Feynman theorem the local pair correlation g₂(0) = ⟨ψ†ψ†ψψ⟩/nn², with the boson field operators ψ†, ψ at one point, equals (2/(LL·nn²))·∂E/∂gg at fixed nn and LL, or equivalently de/d(gam). The theorems evaluate these two derivatives for the two-term expansion of e.
-/

open Real

namespace LocalPairCorrelationOfTheWeakly

/-- For gam > 0, the derivative of the weak-coupling dimensionless energy gam − 4·(√gam)³/(3π) with respect to gam is 1 − 2·√gam/π. -/
theorem deriv_weak_coupling_dimensionless_energy (gam : ℝ) (hgam : 0 < gam) :
    deriv (fun gam ↦ gam - 4 * (√gam) ^ 3 / (3 * π)) gam = 1 - 2 * √gam / π := by
  have hder : HasDerivAt (fun gam ↦ gam - 4 * (√gam) ^ 3 / (3 * π)) _ gam :=
    (hasDerivAt_id' _).fun_sub (((((hasDerivAt_id' _).sqrt (by positivity)).fun_pow 3).const_mul 4).div_const (3 * π))
  rw [hder.deriv]
  field_simp
  ring

/-- For positive nn, LL and gg, the Hellmann–Feynman expression (2/(LL·nn²))·∂E/∂gg for the local pair correlation, evaluated with the two-term weak-coupling ground-state energy E at fixed nn and LL, equals 1 − 2·√(gg/nn)/π. -/
theorem pair_correlation_from_weak_coupling_energy (nn LL gg : ℝ) (hnn : 0 < nn) (hLL : 0 < LL) (hgg : 0 < gg) :
    2 / (LL * nn ^ 2) * deriv (fun gg ↦ LL * nn ^ 3 / 2 * (gg / nn - 4 * (√(gg / nn)) ^ 3 / (3 * π))) gg = 1 - 2 * √(gg / nn) / π := by
  have hder : HasDerivAt (fun gg ↦ LL * nn ^ 3 / 2 * (gg / nn - 4 * (√(gg / nn)) ^ 3 / (3 * π))) _ gg :=
    (((hasDerivAt_id' _).div_const nn).fun_sub ((((((hasDerivAt_id' _).div_const nn).sqrt (by positivity)).fun_pow 3).const_mul 4).div_const (3 * π))).const_mul (LL * nn ^ 3 / 2)
  rw [hder.deriv]
  field_simp
  ring

end LocalPairCorrelationOfTheWeakly
